import Mathlib

/-!
# Sensitivity of a projected threshold-voltage shift to the exponents found from voltage ramps

At fixed temperature, a constant gate voltage V shifts a fresh transistor's threshold by ΔV = A·V^m·t^n after time t (voltages are magnitudes). The damage rate is assumed to depend only on the present shift and voltage. A ramp V = R·t then gives ΔV ∝ V^s/R^n, with s = m + n. Two ramps, each read at two voltages, yield n, s and the mean ȳ of ln ΔV. Let V_g and R_g be the geometric means of these voltages and rates, and t_g = n·V_g/(s·R_g). The projected shift ΔV_u after time t_u at constant voltage V_u obeys

ln ΔV_u − ȳ = (s − n)·ln(V_u/V_g) + n·ln(t_u/t_g).

In the theorems, ns is n, ss is s, ls is ln(V_u/V_g), and Qs is t_u·R_g/V_g, so Qs·ss/ns = t_u/t_g. Here ns, ss and Qs are positive, and log is the natural logarithm.
-/

open Real

namespace SensitivityOfAProjectedThresholdVoltage

/-- At fixed n, the derivative of ln ΔV_u − ȳ with respect to the ramp voltage exponent s, including the dependence of t_g on s, is ln(V_u/V_g) + n/s. -/
theorem log_projected_shift_deriv_ramp_voltage_exponent (ns ss Qs ls : ℝ) (hns : 0 < ns) (hss : 0 < ss) (hQs : 0 < Qs) :
    deriv (fun ss ↦ (ss - ns) * ls + ns * log (Qs * ss / ns)) ss = ls + ns / ss := by
  have hder : HasDerivAt (fun ss ↦ (ss - ns) * ls + ns * log (Qs * ss / ns)) _ ss :=
    (((hasDerivAt_id' _).sub_const ns).mul_const ls).fun_add (((((hasDerivAt_id' _).const_mul Qs).div_const ns).log (by positivity)).const_mul ns)
  rw [hder.deriv]
  field_simp

/-- At fixed s, the derivative of ln ΔV_u − ȳ with respect to the time exponent n, including the dependence of t_g on n, is ln(t_u/t_g) − ln(V_u/V_g) − 1. -/
theorem log_projected_shift_deriv_time_exponent (ns ss Qs ls : ℝ) (hns : 0 < ns) (hss : 0 < ss) (hQs : 0 < Qs) :
    deriv (fun ns ↦ (ss - ns) * ls + ns * log (Qs * ss / ns)) ns = log (Qs * ss / ns) - ls - 1 := by
  have hder : HasDerivAt (fun ns ↦ (ss - ns) * ls + ns * log (Qs * ss / ns)) _ ns :=
    (((hasDerivAt_id' _).const_sub ss).mul_const ls).fun_add ((hasDerivAt_id' _).fun_mul (((hasDerivAt_const _ (Qs * ss)).fun_div (hasDerivAt_id' _) (by positivity)).log (by positivity)))
  rw [hder.deriv]
  field_simp
  ring

end SensitivityOfAProjectedThresholdVoltage
